import Mathlib

/-!
# Voltage limit of a self-boosted high-voltage switch with body effect

A high-voltage switch pumps the gate of an n-channel pass transistor through a diode-connected transistor. The clock lifts the pump node by ΔV = V_clk·C/(C+C_p), with swing V_clk, pump capacitance C and stray capacitance C_p. Leakage is neglected. At source potential v, both transistors have threshold V_T(v) = t+√(K(v+φ)), where t = V₀−√(Kφ), V₀ is the zero-bias threshold, φ the surface potential and K the squared body factor.

At the supply limit V_max, the sources lie at V_max (pass transistor) and G* = V_max+V_T(V_max) (diode), and the thresholds sum to ΔV. The theorems use tau = t/K and s = (ΔV−2t)/K, both assumed positive. With y = √((V_max+φ)/K) and z = √((G*+φ)/K), the limit conditions become z² = y²+y+tau and y+z = s. The shortcut of taking both thresholds at the supply potential replaces z by y and gives y = s/2.
-/

open Real

namespace VoltageLimitOfASelfBoosted

/-- For positive s and tau, the values y = (s² − tau)/(2s + 1) and z = s − y satisfy z² = y² + y + tau, the relation between the two source potentials at the supply limit. -/
theorem closed_form_solves_voltage_limit_conditions (s tau : ℝ) (hs : 0 < s) (htau : 0 < tau) :
    (s - (s ^ 2 - tau) / (2 * s + 1)) ^ 2 = ((s ^ 2 - tau) / (2 * s + 1)) ^ 2 + (s ^ 2 - tau) / (2 * s + 1) + tau := by
  field_simp
  ring

/-- For positive s and tau, the shortcut value y = s/2, obtained with both thresholds at the supply potential, exceeds the value y = (s² − tau)/(2s + 1) by (s + 2·tau)/(2(2s + 1)). -/
theorem equal_source_shortcut_error_in_y (s tau : ℝ) (hs : 0 < s) (htau : 0 < tau) :
    s / 2 - (s ^ 2 - tau) / (2 * s + 1) = (s + 2 * tau) / (2 * (2 * s + 1)) := by
  field_simp
  ring

end VoltageLimitOfASelfBoosted
